import Mathlib

/-!
# Algebraic identities for two electrons on a three-site Hubbard ring with flux

A Hubbard ring of three sites holds one ↑ and one ↓ electron, with hopping amplitude −ts and on-site repulsion Us, where ts > 0 and Us > 0. A flux φ acts on spin ↑ alone. In the sector of crystal momentum P, put κ = P + φ/3 and τ = 2·ts·cos(κ/2).

The following is taken as given. The energy levels are the roots, in the energy variable En, of the characteristic cubic

En³ − Us·En² − 3τ²·En + Us·τ² + 2τ³·cos(3κ/2).

At κ = 2π/3 the levels are −ts and [Us + ts ± √(Us² − 2·Us·ts + 9·ts²)]/2. At κ = 0 the ground state lies in a symmetric 2×2 block of the Hamiltonian, whose diagonal elements differ by 6·ts + Us/3 and whose off-diagonal element is √2·Us/3. R denotes the splitting of this block's two levels.
-/

open Real

namespace AlgebraicIdentitiesForTwoElectronsOn

/-- At κ = 0 the characteristic cubic factorises into En − 2·ts and the quadratic En² + (2·ts − Us)·En − 2·Us·ts − 8·ts². -/
theorem characteristic_cubic_factorises_at_kappa_zero (ts Us En : ℝ) (hts : 0 < ts) (hUs : 0 < Us) :
    En ^ 3 - Us * En ^ 2 - 3 * (2 * ts * cos (0 / 2)) ^ 2 * En + Us * (2 * ts * cos (0 / 2)) ^ 2 + 2 * (2 * ts * cos (0 / 2)) ^ 3 * cos (3 * 0 / 2) = (En - 2 * ts) * (En ^ 2 + (2 * ts - Us) * En - 2 * Us * ts - 8 * ts ^ 2) := by
  simp
  ring

/-- The square (Us + 3·ts)² exceeds the radicand Us² − 2·Us·ts + 9·ts² of the levels at κ = 2π/3 by 8·Us·ts. -/
theorem square_minus_radicand_at_kappa_two_pi_thirds (ts Us : ℝ) (hts : 0 < ts) (hUs : 0 < Us) :
    (Us + 3 * ts) ^ 2 - (Us ^ 2 - 2 * Us * ts + 9 * ts ^ 2) = 8 * Us * ts := by
  ring

/-- For the 2×2 block at κ = 0, the squared difference of the diagonal elements plus four times the squared off-diagonal element equals Us² + 4·Us·ts + 36·ts², the expression for R². -/
theorem squared_level_splitting_of_ground_state_block (ts Us : ℝ) (hts : 0 < ts) (hUs : 0 < Us) :
    (6 * ts + Us / 3) ^ 2 + 8 * Us ^ 2 / 9 = Us ^ 2 + 4 * Us * ts + 36 * ts ^ 2 := by
  ring

/-- For the 2×2 block at κ = 0, the square of 18·ts + Us, which is three times the difference of the diagonal elements, exceeds R² = Us² + 4·Us·ts + 36·ts² by 288·ts² + 32·Us·ts. -/
theorem tripled_diagonal_difference_squared_minus_splitting_squared (ts Us : ℝ) (hts : 0 < ts) (hUs : 0 < Us) :
    (18 * ts + Us) ^ 2 - (Us ^ 2 + 4 * Us * ts + 36 * ts ^ 2) = 288 * ts ^ 2 + 32 * Us * ts := by
  ring

end AlgebraicIdentitiesForTwoElectronsOn
